import Mathlib

/-!
# Heat conduction by damped lattice modes: correlation decay and diagonal term

In a classical harmonic crystal, each vibrational mode is a damped oscillator driven by thermal noise. Its mass-scaled displacement u obeys ü + Γu̇ + ω²u = noise. For an overdamped mode, a1 and b1 are the two distinct positive decay rates, with a1 + b1 = Γ and a1·b1 = ω², and t is the time. The displacement autocorrelation is taken divided by k_B·T, with equilibrium value 1/ω² at t = 0.

For the heat conduction of a single nondegenerate branch, o1 is the angular frequency ω of the mode, g1 its damping rate Γ, and vg its group velocity dω/dq, with q the wave vector along the heat flow. The derivative of ω² with respect to q, 2·o1·vg, couples the mode to the heat flux. Conductivity contributions are in units of k_B/V, with V the crystal volume.
-/

open Real

namespace HeatConductionByDampedLatticeModes

/-- The displacement autocorrelation of an overdamped mode, divided by k_B·T, has the time derivative −(exp(−a1·t) − exp(−b1·t))/(b1 − a1) at every time t > 0. -/
theorem deriv_overdamped_displacement_correlation (a1 b1 t : ℝ) (ha1 : 0 < a1) (hb1 : 0 < b1) (ht : 0 < t) (hne : a1 * b1 * (b1 - a1) ≠ 0)
    (hne1 : b1 - a1 ≠ 0) :
    deriv (fun t ↦ (b1 * exp ((-a1) * t) - a1 * exp ((-b1) * t)) / (a1 * b1 * (b1 - a1))) t = (-(exp ((-a1) * t) - exp ((-b1) * t))) / (b1 - a1) := by
  have hder : HasDerivAt (fun t ↦ (b1 * exp ((-a1) * t) - a1 * exp ((-b1) * t)) / (a1 * b1 * (b1 - a1))) _ t :=
    ((((hasDerivAt_id' _).const_mul (-a1)).exp.const_mul b1).fun_sub (((hasDerivAt_id' _).const_mul (-b1)).exp.const_mul a1)).div_const (a1 * b1 * (b1 - a1))
  rw [hder.deriv]
  field_simp
  ring

/-- Half the squared flux coupling 2·o1·vg, times the damping factor 2·g1/(2·g1·(2·g1·o1²)) of a mode paired with itself, equals vg²/g1. This is the mode's diagonal contribution to the thermal conductivity in units of k_B/V. -/
theorem diagonal_conductivity_term_eq_velocity_sq_div_damping (o1 g1 vg : ℝ) (ho1 : 0 < o1) (hg1 : 0 < g1) (hvg : 0 < vg) :
    (2 * o1 * vg) ^ 2 / 2 * (2 * g1) / (2 * g1 * (2 * g1 * o1 ^ 2)) = vg ^ 2 / g1 := by
  field_simp

end HeatConductionByDampedLatticeModes
